import Mathlib

/-!
# Electrons in an alternating field: anisotropy and the Margenau distribution

Electrons of mass m and charge −e in an isotropic parabolic band feel a field E₁ cos(om·t) and scatter from acoustic phonons of small energy. The sound speed is u, the lattice temperature T and the constant mean free path l. The velocity distribution is taken as f₀ + f1·cos θ, with f₀ static and isotropic and θ measured from the direction of the field at t = 0.

At a fixed speed v, ta = l/v is the momentum relaxation time and G = −(eE₁/m)·df₀/dv, which is positive where f₀ falls with speed. X = ε/(kT) is the electron energy ε in units of kT, W = m·om²·l²/(2kT) and P = e²E₁²l²/(12·m·u²·kT). The ratio of the energy diffusion coefficients due to field and phonons is P/(X + W).
-/

open Real

namespace ElectronsInAnAlternatingFieldAnisotropy

/-- The stated oscillating anisotropic part f1 satisfies the relaxation equation ∂f1/∂t + f1/ta = −G cos(om·t). -/
theorem anisotropic_part_solves_relaxation_equation (t ta om G f1 : ℝ) (ht : 0 < t) (hta : 0 < ta) (hom : 0 < om) (hG : 0 < G)
    (ef1 : f1 = (-G) * ta * (cos (om * t) + om * ta * sin (om * t)) / (1 + om ^ 2 * ta ^ 2)) :
    deriv (fun t ↦ (-G) * ta * (cos (om * t) + om * ta * sin (om * t)) / (1 + om ^ 2 * ta ^ 2)) t + f1 / ta = (-G) * cos (om * t) := by
  subst ef1
  have hder : HasDerivAt (fun t ↦ (-G) * ta * (cos (om * t) + om * ta * sin (om * t)) / (1 + om ^ 2 * ta ^ 2)) _ t :=
    ((((hasDerivAt_id' _).const_mul om).cos.fun_add (((hasDerivAt_id' _).const_mul om).sin.const_mul (om * ta))).const_mul ((-G) * ta)).div_const (1 + om ^ 2 * ta ^ 2)
  rw [hder.deriv]
  field_simp
  ring

/-- The logarithm of the Margenau distribution (X + W + P)^P·e^(−X) has the derivative −1/(1 + P/(X + W)) with respect to X. This is the slope at which the energy fluxes due to field and phonons cancel. -/
theorem margenau_distribution_has_zero_flux_slope (X W P : ℝ) (hX : 0 < X) (hW : 0 < W) (hP : 0 < P) :
    deriv (fun X ↦ P * log (X + W + P) - X) X = (-1) / (1 + P / (X + W)) := by
  have hder : HasDerivAt (fun X ↦ P * log (X + W + P) - X) _ X :=
    (((((hasDerivAt_id' _).add_const W).add_const P).log (by positivity)).const_mul P).fun_sub (hasDerivAt_id' _)
  rw [hder.deriv]
  field_simp
  ring

end ElectronsInAnAlternatingFieldAnisotropy
